import Mathlib

/-!
# Contact arc and sweep speed of a conditioner on a rotating polishing pad

A polishing pad rotates at angular velocity Ω. A flat, non-spinning conditioner disc of radius a sweeps along a radial line, its centre at distance rc = rz + Aa·sin ωt from the pad axis. Here rz is the mid-sweep radius, Aa the amplitude and ω the sweep angular frequency. The disc stays clear of the axis.

A pad ring of radius r passing under the disc touches it along an arc of half-angle θc. The law of cosines gives cos θc = (r² + rc² − a²)/(2·r·rc).

The ring's offset from mid-sweep is xp = r − rz. A point conditioner crosses a ring within the stroke at sweep speed ω·√(Aa² − xp²), while the pad there moves at Ω·(rz + xp). The squared ratio of these speeds is (ω/Ω)² times (Aa² − xp²)/(rz + xp)².
-/

open Real

namespace ContactArcAndSweepSpeedOf

/-- For positive a, r and rc, the expression (1 − cos θc)/2, with cos θc given by the law of cosines, equals (a² − (r − rc)²)/(4·r·rc). For a ring passing under the disc, this expression is sin²(θc/2). -/
theorem contact_arc_half_angle_identity (a r rc : ℝ) (ha : 0 < a) (hr : 0 < r) (hrc : 0 < rc) :
    (1 - (r ^ 2 + rc ^ 2 - a ^ 2) / (2 * r * rc)) / 2 = (a ^ 2 - (r - rc) ^ 2) / (4 * r * rc) := by
  field_simp
  ring

/-- For positive Aa and rz with rz² ≠ Aa², and a ring outward of mid-sweep (xp > 0), subtracting the geometric factor (Aa² − xp²)/(rz + xp)² of the squared sweep-to-pad speed ratio from Aa²/(rz² − Aa²) gives (rz·xp + Aa²)²/((rz² − Aa²)·(rz + xp)²). -/
theorem sweep_speed_ratio_factor_difference_identity (Aa rz xp : ℝ) (hAa : 0 < Aa) (hrz : 0 < rz) (hxp : 0 < xp) (hne : rz ^ 2 - Aa ^ 2 ≠ 0)
    (hne1 : (rz ^ 2 - Aa ^ 2) * (rz + xp) ^ 2 ≠ 0) :
    Aa ^ 2 / (rz ^ 2 - Aa ^ 2) - (Aa ^ 2 - xp ^ 2) / (rz + xp) ^ 2 = (rz * xp + Aa ^ 2) ^ 2 / ((rz ^ 2 - Aa ^ 2) * (rz + xp) ^ 2) := by
  field_simp
  ring

end ContactArcAndSweepSpeedOf
